import Mathlib

/-!
# Bus-resistance budget of a diode and rail-clamp discharge protection network

A discharge current cur flows from a chip pad through a diode, supply rails and a triggered clamp to an adjacent ground pin; network inductance and capacitance are neglected. The diode follows Shockley's law (saturation current isat, thermal voltage vt, series resistance rser); its tangent at current i0 has slope rdtan and intercept vdtan. Linearized, diode and clamp drop vd + rd·cur and vc + rc·cur; von = vd + vc. The total path resistance is rt, its time derivative rdot, the failure voltage vf. A capacitor ch, initially at v0, discharges into the pad through resistance rh; usol and uu are its voltage minus von, and ts is time. In an endless clamp row, rp is both rails' summed resistance over one pitch, zz or Zs the resistance at a clamp looking away from the pad (that clamp included), and xs the pad's distance from a clamp in pitches.
-/

open Real

namespace BusResistanceBudgetOfADiode

/-- The derivative of the diode voltage with respect to the current, taken at i0, equals rser + vt/(i0 + isat). -/
theorem diode_slope_eq_tangent_resistance (i0 isat vt rser rdtan : ℝ) (hi0 : 0 < i0) (hisat : 0 < isat) (hvt : 0 < vt)
    (hrser : 0 < rser) (erdtan : rdtan = rser + vt / (i0 + isat)) :
    deriv (fun cur ↦ vt * log (1 + cur / isat) + rser * cur) i0 = rdtan := by
  subst erdtan
  have hder : HasDerivAt (fun cur ↦ vt * log (1 + cur / isat) + rser * cur) _ i0 :=
    (((((hasDerivAt_id' _).div_const isat).const_add 1).log (by positivity)).const_mul vt).fun_add ((hasDerivAt_id' _).const_mul rser)
  rw [hder.deriv]
  field_simp
  ring

/-- With slope rdtan = rser + vt/(i0 + isat) and intercept vdtan = vt·[ln(1 + i0/isat) − i0/(i0 + isat)], the straight line gives the same voltage as the diode law at the current i0. -/
theorem tangent_meets_diode_curve_at_chosen_current (i0 isat vt rser rdtan vdtan : ℝ) (hi0 : 0 < i0) (hisat : 0 < isat) (hvt : 0 < vt)
    (hrser : 0 < rser) (erdtan : rdtan = rser + vt / (i0 + isat))
    (evdtan : vdtan = vt * (log (1 + i0 / isat) - i0 / (i0 + isat))) :
    vt * log (1 + i0 / isat) + rser * i0 = vdtan + rdtan * i0 := by
  subst evdtan erdtan
  ring

/-- When the bus (rail) resistance equals the budget (vf − vd − vc)/cur − rd − rc, the voltage drops across diode, bus and clamp at the current cur add up to exactly vf. -/
theorem pad_voltage_eq_failure_voltage_at_bus_budget (vd vc rd rc cur vf : ℝ) (hvd : 0 < vd) (hvc : 0 < vc) (hrd : 0 < rd) (hrc : 0 < rc)
    (hcur : 0 < cur) (hvf : 0 < vf) :
    vd + vc + cur * (rd + ((vf - vd - vc) / cur - rd - rc) + rc) = vf := by
  field_simp
  ring

/-- The bus-resistance budget is zero at the current (vf − vd − vc)/(rd + rc), provided this current is nonzero. -/
theorem bus_budget_vanishes_at_critical_current (vd vc rd rc vf : ℝ) (hvd : 0 < vd) (hvc : 0 < vc) (hrd : 0 < rd) (hrc : 0 < rc)
    (hvf : 0 < vf) (hne : (vf - vd - vc) / (rd + rc) ≠ 0) :
    (vf - vd - vc) / ((vf - vd - vc) / (rd + rc)) - rd - rc = 0 := by
  grind

/-- For constant rt and positive times ts, the excess capacitor voltage usol = (v0 − von)·exp(−ts/((rh + rt)·ch)) satisfies the discharge equation ch·d(usol)/d(ts) = −usol/(rh + rt). -/
theorem exponential_decay_solves_discharge_equation (ts v0 rh ch rt von usol : ℝ) (hts : 0 < ts) (hv0 : 0 < v0) (hrh : 0 < rh) (hch : 0 < ch)
    (hrt : 0 < rt) (hvon : 0 < von)
    (eusol : usol = (v0 - von) * exp ((-ts) / ((rh + rt) * ch))) :
    ch * deriv (fun ts ↦ (v0 - von) * exp ((-ts) / ((rh + rt) * ch))) ts = (-usol) / (rh + rt) := by
  subst eusol
  have hder : HasDerivAt (fun ts ↦ (v0 - von) * exp ((-ts) / ((rh + rt) * ch))) _ ts :=
    ((hasDerivAt_id' _).fun_neg.div_const ((rh + rt) * ch)).exp.const_mul (v0 - von)
  rw [hder.deriv]
  field_simp

/-- At the initial current (v0 − von)/(rh + rt), the pad voltage, von plus the drop across rt, equals the source voltage v0 minus the drop across rh. -/
theorem initial_pad_voltage_lies_on_load_line (v0 rh rt von : ℝ) (hv0 : 0 < v0) (hrh : 0 < rh) (hrt : 0 < rt) (hvon : 0 < von) :
    von + rt * (v0 - von) / (rh + rt) = v0 - rh * (v0 - von) / (rh + rt) := by
  field_simp
  ring

/-- The equivalent resistance of the clamp row seen from the pad, (zz + rp·xs)·(zz + rp·(1 − xs))/(2·zz + rp), has zero derivative with respect to xs at xs = 1/2, midway between two clamps. -/
theorem row_resistance_stationary_at_midpoint (zz rp : ℝ) (hzz : 0 < zz) (hrp : 0 < rp) :
    deriv (fun xs ↦ (zz + rp * xs) * (zz + rp * (1 - xs)) / (2 * zz + rp)) (1 / 2) = 0 := by
  have hder : HasDerivAt (fun xs ↦ (zz + rp * xs) * (zz + rp * (1 - xs)) / (2 * zz + rp)) _ (1 / 2) :=
    ((((hasDerivAt_id' _).const_mul rp).const_add zz).fun_mul ((((hasDerivAt_id' _).const_sub 1).const_mul rp).const_add zz)).div_const (2 * zz + rp)
  rw [hder.deriv]
  ring

/-- With Zs = (√(rp² + 4·rc·rp) − rp)/2, the equivalent resistance of the clamp row for a pad midway between two clamps equals √(rp² + 4·rc·rp)/4. -/
theorem row_resistance_at_midpoint (rc rp Zs : ℝ) (hrc : 0 < rc) (hrp : 0 < rp) (hne : 2 * Zs + rp ≠ 0)
    (eZs : Zs = (√(rp ^ 2 + 4 * rc * rp) - rp) / 2) :
    (Zs + rp * (1 / 2)) * (Zs + rp * (1 - 1 / 2)) / (2 * Zs + rp) = √(rp ^ 2 + 4 * rc * rp) / 4 := by
  subst eZs
  field_simp
  ring

/-- Let uu change at the rate −uu/(ch·(rh + rt)) and rt rise at the rate rdot. The chain-rule expression for the time derivative of the logarithm of uu·rt/(rh + rt), the pad voltage in excess of von, then equals rh/(rh + rt)·(rdot/rt − 1/(rh·ch)). -/
theorem log_rate_of_excess_pad_voltage_with_rising_resistance (rh ch uu rt rdot : ℝ) (hrh : 0 < rh) (hch : 0 < ch) (huu : 0 < uu) (hrt : 0 < rt)
    (hrdot : 0 < rdot) :
    deriv (fun uu ↦ log (uu * rt / (rh + rt))) uu * ((-uu) / (ch * (rh + rt))) + deriv (fun rt ↦ log (uu * rt / (rh + rt))) rt * rdot = rh / (rh + rt) * (rdot / rt - 1 / (rh * ch)) := by
  have hder1 : HasDerivAt (fun uu ↦ log (uu * rt / (rh + rt))) _ uu :=
    (((hasDerivAt_id' _).mul_const rt).div_const (rh + rt)).log (by positivity)
  have hder2 : HasDerivAt (fun rt ↦ log (uu * rt / (rh + rt))) _ rt :=
    (((hasDerivAt_id' _).const_mul uu).fun_div ((hasDerivAt_id' _).const_add rh) (by positivity)).log (by positivity)
  rw [hder1.deriv, hder2.deriv]
  field_simp
  ring

end BusResistanceBudgetOfADiode
